import Mathlib

/-!
# Force on a cavity wall and its displacement by photons and the vacuum

A one-dimensional cavity of length q has ideal reflectors, one fixed and one elastically bound. Light of one polarisation travels at speed vv in a uniform, nondispersive medium on both sides of the movable wall; hb is the reduced Planck constant. The fundamental mode holds nn photons, each of energy hb·π·vv/q. The regularised vacuum energy, including the field outside, is taken as given: −π·hb·vv/(24q), up to a constant.

For a slow wall with small displacement x from its elastic minimum at q = q₀, the potential, with the coupling kept to first order in x, is taken as kk·x²/2 − ff·x·(nn − 1/24). Here kk = mΩ² is the spring constant of a wall of mass m and angular frequency Ω, and ff = π·hb·vv/q₀² is the force of one photon. Positive forces and displacements point outward. The quantities q, vv, hb, nn, kk and ff are positive reals.
-/

open Real

namespace ForceOnACavityWallAnd

/-- The force on the wall, minus the derivative with respect to q of the photon energy plus the vacuum energy, equals the one-photon force π·hb·vv/q² times (nn − 1/24). -/
theorem wall_force_from_photon_and_vacuum_energy (q vv hb nn : ℝ) (hq : 0 < q) (hvv : 0 < vv) (hhb : 0 < hb) (hnn : 0 < nn) :
    -deriv (fun q ↦ hb * π * vv * nn / q - π * hb * vv / (24 * q)) q = π * hb * vv / q ^ 2 * (nn - 1 / 24) := by
  have hder : HasDerivAt (fun q ↦ hb * π * vv * nn / q - π * hb * vv / (24 * q)) _ q :=
    ((hasDerivAt_const _ (hb * π * vv * nn)).fun_div (hasDerivAt_id' _) (by positivity)).fun_sub ((hasDerivAt_const _ (π * hb * vv)).fun_div ((hasDerivAt_id' _).const_mul 24) (by positivity))
  rw [hder.deriv]
  ring

/-- The wall's potential kk·x²/2 − ff·x·(nn − 1/24) has zero derivative with respect to x at the displacement x = ff·(nn − 1/24)/kk. -/
theorem wall_potential_stationary_at_shifted_position (kk ff nn : ℝ) (hkk : 0 < kk) (hff : 0 < ff) (hnn : 0 < nn) :
    deriv (fun x ↦ kk * x ^ 2 / 2 - ff * x * (nn - 1 / 24)) (ff * (nn - 1 / 24) / kk) = 0 := by
  have hder : HasDerivAt (fun x ↦ kk * x ^ 2 / 2 - ff * x * (nn - 1 / 24)) _ (ff * (nn - 1 / 24) / kk) :=
    ((((hasDerivAt_id' _).fun_pow 2).const_mul kk).div_const 2).fun_sub (((hasDerivAt_id' _).const_mul ff).mul_const (nn - 1 / 24))
  rw [hder.deriv]
  grind

end ForceOnACavityWallAnd
